import Mathlib

/-!
# Fluorine concentration under a showerhead during wafer etching

Fluorine atoms in an inert carrier gas etch a silicon wafer under a showerhead of the same width. The gas enters uniformly and leaves radially at the rim. The fluorine is dilute, the gas density is constant, the concentration is uniform across the gap, and radial diffusion is neglected. Fluorine is lost only at the wafer, with a flux of ks times the local concentration.

Here vs is the injection velocity (volume flow per unit showerhead area), ks the wafer loss velocity, cs the fluorine concentration in the feed and Hs the gap between showerhead and wafer. The steady concentration, the same at every radius, is cu = cs·vs/(vs + ks). For fluorine switched on at time zero in an established carrier flow, ct is the concentration at time t.
-/

open Real

namespace FluorineConcentrationUnderAShowerheadDuring

/-- Doubling the wafer loss velocity multiplies the steady fluorine concentration by (vs + ks)/(vs + 2·ks). -/
theorem steady_concentration_ratio_for_doubled_loss_velocity (vs ks cs cu : ℝ) (hvs : 0 < vs) (hks : 0 < ks) (hcs : 0 < cs)
    (ecu : cu = cs * vs / (vs + ks)) :
    cs * vs / (vs + 2 * ks) / cu = (vs + ks) / (vs + 2 * ks) := by
  subst ecu
  field_simp

/-- The concentration ct = cu·(1 − exp(−(vs + ks)·t/Hs)) satisfies the transient fluorine balance: the gap times its time derivative equals the supply vs·cs minus the removal (vs + ks)·ct. -/
theorem exponential_rise_satisfies_transient_fluorine_balance (vs ks cs Hs t cu ct : ℝ) (hvs : 0 < vs) (hks : 0 < ks) (hcs : 0 < cs) (hHs : 0 < Hs)
    (ht : 0 < t) (ecu : cu = cs * vs / (vs + ks))
    (ect : ct = cu * (1 - exp ((-(vs + ks)) * t / Hs))) :
    Hs * deriv (fun t ↦ cs * vs / (vs + ks) * (1 - exp ((-(vs + ks)) * t / Hs))) t = vs * cs - (vs + ks) * ct := by
  subst ect ecu
  have hder : HasDerivAt (fun t ↦ cs * vs / (vs + ks) * (1 - exp ((-(vs + ks)) * t / Hs))) _ t :=
    ((((hasDerivAt_id' _).const_mul (-(vs + ks))).div_const Hs).exp.const_sub 1).const_mul (cs * vs / (vs + ks))
  rw [hder.deriv]
  field_simp
  ring

end FluorineConcentrationUnderAShowerheadDuring
